import Mathlib

/-!
# Two-photon absorption in a waveguide: intensity profile, saturation and free-carrier loss

Light travels without reflection in one fixed mode of a straight waveguide. Its intensity I, power divided by effective mode area, obeys dI/dz = −an·I − bn·I², where z is the distance from the entrance, an > 0 the linear power-loss coefficient and bn > 0 the two-photon absorption coefficient. Jn is the input intensity. For a guide of length L, sn = bn·Jn·(1 − exp(−an·L))/an is the reduced input, and the output is I_max·sn/(1 + sn), with the input-independent ceiling I_max = an/(bn·(exp(an·L) − 1)).

Steady-state free carriers created by two-photon absorption add the loss term −κ·I³, with constant κ. The reciprocal intensity u = 1/I then obeys du/dz = an·u + bn + κ/u, so dz/du = u/(an·u² + bn·u + κ). For 4·an·κ > bn², Dn = √(4·an·κ − bn²), so κ appears as (Dn² + bn²)/(4·an).
-/

open Real

namespace TwoPhotonAbsorptionInAWaveguide

/-- The profile I(z) = Jn·exp(−an·z)/(1 + bn·Jn·(1 − exp(−an·z))/an) satisfies dI/dz = −an·I − bn·I² at every z > 0 where its denominator is nonzero. -/
theorem intensity_profile_satisfies_propagation_equation (z an bn Jn : ℝ) (hz : 0 < z) (han : 0 < an) (hbn : 0 < bn) (hJn : 0 < Jn)
    (hne : 1 + bn * Jn * (1 - exp ((-an) * z)) / an ≠ 0) :
    deriv (fun z ↦ Jn * exp ((-an) * z) / (1 + bn * Jn * (1 - exp ((-an) * z)) / an)) z = (-an) * Jn * exp ((-an) * z) / (1 + bn * Jn * (1 - exp ((-an) * z)) / an) - bn * (Jn * exp ((-an) * z) / (1 + bn * Jn * (1 - exp ((-an) * z)) / an)) ^ 2 := by
  have hder : HasDerivAt (fun z ↦ Jn * exp ((-an) * z) / (1 + bn * Jn * (1 - exp ((-an) * z)) / an)) _ z :=
    (((hasDerivAt_id' _).const_mul (-an)).exp.const_mul Jn).fun_div ((((((hasDerivAt_id' _).const_mul (-an)).exp.const_sub 1).const_mul (bn * Jn)).div_const an).const_add 1) hne
  rw [hder.deriv]
  field_simp

/-- At the entrance z = 0, the intensity profile equals the input intensity Jn. -/
theorem intensity_profile_equals_input_at_entrance (an bn Jn : ℝ) (han : 0 < an) (hbn : 0 < bn) (hJn : 0 < Jn)
    (hne : 1 + bn * Jn * (1 - exp ((-an) * 0)) / an ≠ 0) :
    Jn * exp ((-an) * 0) / (1 + bn * Jn * (1 - exp ((-an) * 0)) / an) = Jn := by
  norm_num

/-- For sn > 0, the output as a fraction of the ceiling, sn/(1 + sn), has the logarithmic derivative 1/(1 + sn) with respect to ln sn. -/
theorem logarithmic_slope_of_output_fraction (sn : ℝ) (hsn : 0 < sn) :
    sn * deriv (fun sn ↦ log (sn / (1 + sn))) sn = 1 / (1 + sn) := by
  have hder : HasDerivAt (fun sn ↦ log (sn / (1 + sn))) _ sn :=
    ((hasDerivAt_id' _).fun_div ((hasDerivAt_id' _).const_add 1) (by positivity)).log (by positivity)
  rw [hder.deriv]
  field_simp
  ring

/-- The derivative of ln(1 + bn·Jn·(1 − exp(−an·z))/an)/bn with respect to z equals the intensity profile I(z), at every z > 0 where the argument of the logarithm is nonzero. -/
theorem intensity_profile_is_derivative_of_logarithm (z an bn Jn : ℝ) (hz : 0 < z) (han : 0 < an) (hbn : 0 < bn) (hJn : 0 < Jn)
    (hne : 1 + bn * Jn * (1 - exp ((-an) * z)) / an ≠ 0) :
    deriv (fun z ↦ log (1 + bn * Jn * (1 - exp ((-an) * z)) / an) / bn) z = Jn * exp ((-an) * z) / (1 + bn * Jn * (1 - exp ((-an) * z)) / an) := by
  have hder : HasDerivAt (fun z ↦ log (1 + bn * Jn * (1 - exp ((-an) * z)) / an) / bn) _ z :=
    (((((((hasDerivAt_id' _).const_mul (-an)).exp.const_sub 1).const_mul (bn * Jn)).div_const an).const_add 1).log hne).div_const bn
  rw [hder.deriv]
  field_simp

/-- For u > 0, Dn > 0 and κ = (Dn² + bn²)/(4·an), the function ln(1 + (an·u² + bn·u)/κ)/(2·an) − (bn/(an·Dn))·[arctan((2·an·u + bn)/Dn) − arctan(bn/Dn)] has the u-derivative u/(an·u² + bn·u + κ), the expression for dz/du with free-carrier loss. -/
theorem antiderivative_of_distance_integrand_with_carriers (u an bn Dn : ℝ) (hu : 0 < u) (han : 0 < an) (hbn : 0 < bn) (hDn : 0 < Dn) :
    deriv (fun u ↦ log (1 + (an * u ^ 2 + bn * u) / ((Dn ^ 2 + bn ^ 2) / (4 * an))) / (2 * an) - bn / (an * Dn) * (arctan ((2 * an * u + bn) / Dn) - arctan (bn / Dn))) u = u / (an * u ^ 2 + bn * u + (Dn ^ 2 + bn ^ 2) / (4 * an)) := by
  have hder : HasDerivAt (fun u ↦ log (1 + (an * u ^ 2 + bn * u) / ((Dn ^ 2 + bn ^ 2) / (4 * an))) / (2 * an) - bn / (an * Dn) * (arctan ((2 * an * u + bn) / Dn) - arctan (bn / Dn))) _ u :=
    ((((((((hasDerivAt_id' _).fun_pow 2).const_mul an).fun_add ((hasDerivAt_id' _).const_mul bn)).div_const ((Dn ^ 2 + bn ^ 2) / (4 * an))).const_add 1).log (by positivity)).div_const (2 * an)).fun_sub ((((((hasDerivAt_id' _).const_mul (2 * an)).add_const bn).div_const Dn).arctan.sub_const (arctan (bn / Dn))).const_mul (bn / (an * Dn)))
  rw [hder.deriv]
  field_simp
  ring

/-- For u > 0, the function ln(1 + an·u/bn)/an has the u-derivative u/(an·u² + bn·u), the expression for dz/du without free-carrier loss (κ = 0). -/
theorem antiderivative_of_distance_integrand_without_carriers (u an bn : ℝ) (hu : 0 < u) (han : 0 < an) (hbn : 0 < bn) :
    deriv (fun u ↦ log (1 + an * u / bn) / an) u = u / (an * u ^ 2 + bn * u) := by
  have hder : HasDerivAt (fun u ↦ log (1 + an * u / bn) / an) _ u :=
    (((((hasDerivAt_id' _).const_mul an).div_const bn).const_add 1).log (by positivity)).div_const an
  rw [hder.deriv]
  field_simp
  ring

end TwoPhotonAbsorptionInAWaveguide
